import Mathlib

/-!
# Depletion width and barrier slope at a biased grain boundary

A plane boundary between two n-type grains holds nt trapped electrons per unit area. Both grains have permittivity ep and uniform density nd of fully ionized donors; q is the elementary charge. The drain-side grain is positive by the voltage v, on which nt, nd and ep do not depend. The electrostatics is one-dimensional, with fully depleted layers of widths w_s (source side) and w_d (drain side) and neutral, field-free grains beyond.

The barrier E_B is the height of the conduction-band edge at the boundary above its level in the neutral source-side grain. Gauss's law gives w_s + w_d = nt/nd, E_B = q²·nd·w_s²/(2·ep) and E_B + q·v = q²·nd·w_d²/(2·ep), hence w_s = nt/(2·nd) − ep·v/(q·nt). The theorems start from these expressions for w_s and E_B. The model applies for 0 ≤ v ≤ V_c, where V_c = q·nt²/(2·ep·nd); write u = v/V_c.
-/

open Real

namespace DepletionWidthAndBarrierSlopeAt

/-- The source-side depletion width nt/(2·nd) − ep·v/(q·nt) equals (1 − u)·nt/(2·nd), where u = v/V_c and V_c = q·nt²/(2·ep·nd). -/
theorem source_depletion_width_in_reduced_voltage (q nd nt ep v : ℝ) (hq : 0 < q) (hnd : 0 < nd) (hnt : 0 < nt) (hep : 0 < ep) (hv : 0 < v) :
    nt / (2 * nd) - ep * v / (q * nt) = (1 - v / (q * nt ^ 2 / (2 * ep * nd))) * nt / (2 * nd) := by
  field_simp

/-- The derivative of the barrier E_B = q²·nd·w_s²/(2·ep) with respect to the voltage v, divided by q, equals −(1 − u)/2, where u = 2·ep·nd·v/(q·nt²). -/
theorem barrier_slope_with_bias (q nd nt ep v : ℝ) (hq : 0 < q) (hnd : 0 < nd) (hnt : 0 < nt) (hep : 0 < ep) (hv : 0 < v) :
    deriv (fun v ↦ q ^ 2 * nd * (nt / (2 * nd) - ep * v / (q * nt)) ^ 2 / (2 * ep)) v / q = (-(1 - 2 * ep * nd * v / (q * nt ^ 2))) / 2 := by
  have hder : HasDerivAt (fun v ↦ q ^ 2 * nd * (nt / (2 * nd) - ep * v / (q * nt)) ^ 2 / (2 * ep)) _ v :=
    ((((((hasDerivAt_id' _).const_mul ep).div_const (q * nt)).const_sub (nt / (2 * nd))).fun_pow 2).const_mul (q ^ 2 * nd)).div_const (2 * ep)
  rw [hder.deriv]
  grind

end DepletionWidthAndBarrierSlopeAt
